import Mathlib

/-!
# Galvanic dissolution of aluminium around copper-rich precipitates

Aluminium dissolves in electrical contact with copper-rich precipitates, on which dissolved oxygen is reduced at its diffusion limit. Current densities are positive magnitudes.

Charging of the metal: y is the anodic current divided by the constant cathodic current I, and y0 is its initial value. The metal has a uniform potential E and constant capacitance C, and the anodic current is proportional to exp(E/β). The variable s is time divided by Cβ/I.

Dissolving ring: a precipitate is a flat disc of radius b, and only a surrounding ring of width q dissolves. il is the area-averaged current density of oxygen reduction on the disc. The local anodic current density at distance r from the disc's centre is modelled as K/r, with K set by equal total currents on ring and disc.
-/

open Real

namespace GalvanicDissolutionOfAluminiumAroundCopper

/-- The current ratio y = 1/(1 + (1/y0 − 1)e^(−s)) satisfies the charging equation dy/ds = y(1 − y). -/
theorem current_ratio_satisfies_charging_equation (s y0 y : ℝ) (hs : 0 < s) (hy0 : 0 < y0) (hne : 1 + (1 / y0 - 1) * exp (-s) ≠ 0)
    (ey : y = 1 / (1 + (1 / y0 - 1) * exp (-s))) :
    deriv (fun s ↦ 1 / (1 + (1 / y0 - 1) * exp (-s))) s = y * (1 - y) := by
  subst ey
  have hder : HasDerivAt (fun s ↦ 1 / (1 + (1 / y0 - 1) * exp (-s))) _ s :=
    (hasDerivAt_const _ 1).fun_div (((hasDerivAt_id' _).fun_neg.exp.const_mul (1 / y0 - 1)).const_add 1) hne
  rw [hder.deriv]
  grind

/-- At s = 0, the expression 1/(1 + (1/y0 − 1)e^(−s)) for the current ratio equals the initial value y0. -/
theorem current_ratio_at_time_zero (y0 : ℝ) (hy0 : 0 < y0) (hne : 1 + (1 / y0 - 1) * exp (-0) ≠ 0) :
    1 / (1 + (1 / y0 - 1) * exp (-0)) = y0 := by
  norm_num

/-- For the K/r profile, the anodic current density at the ring's inner edge, divided by the mean over the ring, is 1 + q/(2b). -/
theorem inner_edge_to_mean_current_density_ratio (b q il K : ℝ) (hb : 0 < b) (hq : 0 < q) (hil : 0 < il) (eK : K = b ^ 2 * il / (2 * q)) :
    K / b / (il * b ^ 2 / (q * (2 * b + q))) = 1 + q / (2 * b) := by
  subst eK
  field_simp

end GalvanicDissolutionOfAluminiumAroundCopper
